import Mathlib

/-!
# Spin-rotation and dipolar coupling strengths in ortho-hydrogen

Ortho-H₂ has nuclear spin I = 1 and odd rotational quantum number J, written Jq; Xq = J(J+1). Within one J level, the coupling that relaxes the nuclear spin in a buffer gas is, in units of ħ,

−os·K + [2·od/(4Xq − 3)]·Q, with K = I·J and Q = 3K² + 3K/2 − 2Xq.

Here os and od are the spin-rotation and proton-proton dipolar coupling constants, as angular frequencies. We take as given that K has eigenvalues J, −1, −(J+1), with multiplicities 2J+3, 2J+1, 2J−1. Qa, Qb, Qc are the corresponding values of Q. Averages weight all 3(2J+1) states equally. The coupling strengths are aq = 2·os²·Xq/3 and bq = 6·od²·Xq/(4Xq − 3). For weak coupling and frequent collisions that randomise the orientation of J at rate 1/τ, the longitudinal relaxation rate is (aq + bq)τ. The theorems are algebraic identities in real Jq > 0.
-/

open Real

namespace SpinRotationAndDipolarCouplingStrengths

/-- The square of the spin-rotation term, averaged over the three eigenvalues of K with their multiplicities, equals aq = 2·os²·J(J+1)/3. -/
theorem spin_rotation_mean_square (Jq os Xq aq : ℝ) (hJq : 0 < Jq) (hos : 0 < os) (eXq : Xq = Jq * (Jq + 1))
    (eaq : aq = 2 * os ^ 2 * Xq / 3) :
    os ^ 2 * ((2 * Jq + 3) * Jq ^ 2 + (2 * Jq + 1) + (2 * Jq - 1) * (Jq + 1) ^ 2) / (3 * (2 * Jq + 1)) = aq := by
  subst eaq eXq
  field_simp
  ring

/-- The square of the dipolar term, averaged over the three eigenvalues of K with their multiplicities, equals bq/3. -/
theorem dipolar_mean_square (Jq od Xq Qa Qb Qc bq : ℝ) (hJq : 0 < Jq) (hod : 0 < od) (hne : 4 * Xq - 3 ≠ 0)
    (eXq : Xq = Jq * (Jq + 1)) (eQa : Qa = 3 * Jq ^ 2 + 3 * Jq / 2 - 2 * Xq)
    (eQb : Qb = 3 - 3 / 2 - 2 * Xq) (eQc : Qc = 3 * (Jq + 1) ^ 2 - 3 * (Jq + 1) / 2 - 2 * Xq)
    (ebq : bq = 6 * od ^ 2 * Xq / (4 * Xq - 3)) :
    (2 * od / (4 * Xq - 3)) ^ 2 * ((2 * Jq + 3) * Qa ^ 2 + (2 * Jq + 1) * Qb ^ 2 + (2 * Jq - 1) * Qc ^ 2) / (3 * (2 * Jq + 1)) = bq / 3 := by
  subst ebq eQc eQb eQa eXq
  grind

/-- The product K·Q, summed over the three eigenvalues of K with their multiplicities, is zero, so the spin-rotation and dipolar terms are orthogonal under the trace. The contributions of the eigenvalues −1 and −(J+1) are moved to the right-hand side. -/
theorem spin_rotation_dipolar_cross_term_vanishes (Jq Xq Qa Qb Qc : ℝ) (hJq : 0 < Jq) (eXq : Xq = Jq * (Jq + 1))
    (eQa : Qa = 3 * Jq ^ 2 + 3 * Jq / 2 - 2 * Xq) (eQb : Qb = 3 - 3 / 2 - 2 * Xq)
    (eQc : Qc = 3 * (Jq + 1) ^ 2 - 3 * (Jq + 1) / 2 - 2 * Xq) :
    (2 * Jq + 3) * Jq * Qa = (2 * Jq + 1) * Qb + (2 * Jq - 1) * (Jq + 1) * Qc := by
  subst eQc eQb eQa eXq
  ring

/-- At fixed J, the ratio bq/aq of the dipolar strength to the spin-rotation strength equals 9(od/os)²/(4J(J+1) − 3). -/
theorem dipolar_to_spin_rotation_strength_ratio (Jq os od Xq aq bq : ℝ) (hJq : 0 < Jq) (hos : 0 < os) (hod : 0 < od)
    (hne : 4 * Xq - 3 ≠ 0) (eXq : Xq = Jq * (Jq + 1)) (eaq : aq = 2 * os ^ 2 * Xq / 3)
    (ebq : bq = 6 * od ^ 2 * Xq / (4 * Xq - 3)) :
    bq / aq = 9 * (od / os) ^ 2 / (4 * Xq - 3) := by
  subst ebq eaq eXq
  field_simp
  ring

end SpinRotationAndDipolarCouplingStrengths
